import Mathlib

/-!
# Chloride adsorption on a copper electrode

A copper electrode adsorbs chloride from perchloric acid. GH, GC and GP are the surface excesses of H⁺, Cl⁻ and ClO₄⁻; dH, dC and dP are the changes of their chemical potentials. sg0 is the metal charge per area, Fy the Faraday constant. dV, dps and dmue are the changes of the electrode potential (fixed reference), the solution's inner potential and the electrons' electrochemical potential. cs is the chloride concentration, cts that of chloride plus perchlorate.

For identical independent sites, G is the coverage, Ev the electrode potential times F/RT, g1 the electrosorption valency magnitude and Cd the dimensionless constant capacitance without chloride.

lam is the fraction of an electron each chloride gives the metal, D the metal's inner potential minus phs, the solution's. The adsorption plane has potential phs + fr·D + bG; mads and mue0 are the chemical potentials of adsorbate and electrons.
-/

open Real

namespace ChlorideAdsorptionOnACopperElectrode

/-- For a neutral interface, the sum of surface excesses times changes of electrochemical potential, including the metal's term, equals the same sum with chemical potentials for the ions plus metal charge times the change of electrode potential. The inner potential of the solution cancels. -/
theorem solution_potential_cancels_in_adsorption_equation (GH GP sg0 dH dC dP dps dV Fy GC dmue : ℝ) (hFy : 0 < Fy) (eGC : GC = GH - GP + sg0 / Fy)
    (edmue : dmue = (-Fy) * (dV + dps)) :
    GH * (dH + Fy * dps) + GC * (dC - Fy * dps) + GP * (dP - Fy * dps) - sg0 / Fy * dmue = GH * dH + GC * dC + GP * dP + sg0 * dV := by
  subst edmue eGC
  field_simp
  ring

/-- When chloride replaces perchlorate at a fixed total concentration, the derivative of the logarithm of the perchlorate concentration with respect to that of the chloride concentration is minus the ratio of chloride to perchlorate. -/
theorem log_perchlorate_change_per_log_chloride_change (cs cts : ℝ) (hcs : 0 < cs) (hcts : 0 < cts) (hne : deriv (fun cs ↦ log cs) cs ≠ 0)
    (hne1 : cts - cs ≠ 0) :
    deriv (fun cs ↦ log (cts - cs)) cs / deriv (fun cs ↦ log cs) cs = (-cs) / (cts - cs) := by
  have hder1 : HasDerivAt (fun cs ↦ log (cts - cs)) _ cs :=
    ((hasDerivAt_id' _).const_sub cts).log hne1
  have hder2 : HasDerivAt (fun cs ↦ log cs) _ cs :=
    (hasDerivAt_id' _).log (by positivity)
  rw [hder1.deriv, hder2.deriv]
  field_simp

/-- For identical independent sites, the dimensionless grand potential plus coverage times chloride chemical potential is differentiated with respect to the electrode potential at fixed coverage. The result is minus the metal charge, which is the sum of a capacitive part Cd·Ev and an adsorption part g1·G. -/
theorem fixed_coverage_potential_derivative_eq_neg_charge (Ev g1 Cd G : ℝ) (hEv : 0 < Ev) (hg1 : 0 < g1) (hCd : 0 < Cd) (hG : 0 < G)
    (hne : 1 - G ≠ 0) :
    deriv (fun Ev ↦ (-Cd) * Ev ^ 2 / 2 - log (1 + exp (log (G / (1 - G)) - g1 * Ev + g1 * Ev)) + G * (log (G / (1 - G)) - g1 * Ev)) Ev = -(Cd * Ev + g1 * G) := by
  have hder : HasDerivAt (fun Ev ↦ (-Cd) * Ev ^ 2 / 2 - log (1 + exp (log (G / (1 - G)) - g1 * Ev + g1 * Ev)) + G * (log (G / (1 - G)) - g1 * Ev)) _ Ev :=
    (((((hasDerivAt_id' _).fun_pow 2).const_mul (-Cd)).div_const 2).fun_sub ((((((hasDerivAt_id' _).const_mul g1).const_sub (log (G / (1 - G)))).fun_add ((hasDerivAt_id' _).const_mul g1)).exp.const_add 1).log (by positivity))).fun_add ((((hasDerivAt_id' _).const_mul g1).const_sub (log (G / (1 - G)))).const_mul G)
  rw [hder.deriv]
  ring

/-- At fixed coverage, the chloride chemical potential given by adsorption equilibrium changes with the potential drop D between metal and solution at the rate −Fy·(lam + (1 − lam)·fr). -/
theorem chloride_potential_slope_with_partial_charge_transfer (Fy lam fr mads mue0 phs D bG : ℝ) (hFy : 0 < Fy) (hlam : 0 < lam) (hfr : 0 < fr) :
    deriv (fun D ↦ mads - (1 - lam) * Fy * (phs + fr * D + bG) + lam * (mue0 - Fy * (phs + D)) + Fy * phs) D = (-Fy) * (lam + (1 - lam) * fr) := by
  have hder : HasDerivAt (fun D ↦ mads - (1 - lam) * Fy * (phs + fr * D + bG) + lam * (mue0 - Fy * (phs + D)) + Fy * phs) _ D :=
    (((((((hasDerivAt_id' _).const_mul fr).const_add phs).add_const bG).const_mul ((1 - lam) * Fy)).const_sub mads).fun_add (((((hasDerivAt_id' _).const_add phs).const_mul Fy).const_sub mue0).const_mul lam)).add_const (Fy * phs)
  rw [hder.deriv]
  ring

end ChlorideAdsorptionOnACopperElectrode
